import Mathlib

/-!
# Ion energies at the cathode of a sheath with charge exchange

Ions of charge e enter a steady planar sheath of thickness L at rest. The potential drop is V₀(x/L)², without ionization or recombination. Symmetric charge exchange, with constant mean free path λ, leaves a new ion at rest after each collision.

Here a = L/λ, and u = E/(eV₀) is the reduced energy of an ion reaching the cathode with energy E. The normalized flux distribution consists of a line of weight exp(−a) at u = 1 and the continuum

f(u) = (a/2)exp[−a(1−√(1−u))]/√(1−u).

Its mean, line included, is

m1 = ⟨u⟩ = 2/a − 2(1−exp(−a))/a².

The symbol y is a positive factor rescaling a. The variable w = au/2 is E in units of 2eV₀λ/L, the cathode field's work over one mean free path. Per unit w, the continuum is

g(w) = exp[−2w/(1+√(1−2w/a))]/√(1−2w/a).
-/

open Real

namespace IonEnergiesAtTheCathodeOf

/-- The formula for the mean reduced energy, evaluated at ay in place of a and multiplied by ay², equals 2y − 2(1 − exp(−ay))/a. -/
theorem mean_energy_formula_at_rescaled_thickness (a y : ℝ) (ha : 0 < a) (hy : 0 < y) :
    a * y ^ 2 * (2 / (a * y) - 2 * (1 - exp (-(a * y))) / (a * y) ^ 2) = 2 * y - 2 * (1 - exp ((-a) * y)) / a := by
  field_simp

/-- With 1/a set to zero, the thick-sheath case, the expression for the continuum g(w) equals exp(−w). -/
theorem continuum_at_zero_inverse_thickness_is_exponential (w : ℝ) (hw : 0 < w) (hne : √(1 - 2 * w * 0) ≠ 0) (hne1 : 1 + √(1 - 2 * w * 0) ≠ 0) :
    exp ((-2) * w / (1 + √(1 - 2 * w * 0))) / √(1 - 2 * w * 0) = exp (-w) := by
  simp
  ring

/-- The derivative of the continuum f with respect to u at u = 0 is (a/2)(1 − a)/2. -/
theorem continuum_slope_at_zero_energy (a : ℝ) (ha : 0 < a) (hne : √(1 - 0) ≠ 0) :
    deriv (fun u ↦ a / 2 * exp ((-a) * (1 - √(1 - u))) / √(1 - u)) 0 = a / 2 * (1 - a) / 2 := by
  have hder : HasDerivAt (fun u ↦ a / 2 * exp ((-a) * (1 - √(1 - u))) / √(1 - u)) _ 0 :=
    ((((((hasDerivAt_id' _).const_sub 1).sqrt (by positivity)).const_sub 1).const_mul (-a)).exp.const_mul (a / 2)).fun_div (((hasDerivAt_id' _).const_sub 1).sqrt (by positivity)) (by positivity)
  rw [hder.deriv]
  simp
  ring

/-- The thick-sheath estimate of a from the mean impact energy, 2/⟨u⟩ = 2eV₀/⟨E⟩, equals a²/(a − 1 + exp(−a)). -/
theorem thickness_estimate_from_mean_energy (a m1 : ℝ) (ha : 0 < a) (hne : m1 ≠ 0) (hne1 : a - 1 + exp (-a) ≠ 0)
    (em1 : m1 = 2 / a - 2 * (1 - exp (-a)) / a ^ 2) :
    2 / m1 = a ^ 2 / (a - 1 + exp (-a)) := by
  subst em1
  simp only [Real.exp_add, Real.exp_sub, Real.exp_neg]
  field_simp
  ring

/-- The estimate a²/(a − 1 + exp(−a)) equals the true value a, plus 1, plus the remainder (1 − (a + 1)exp(−a))/(a − 1 + exp(−a)). -/
theorem bias_of_thickness_estimate (a : ℝ) (ha : 0 < a) (hne : a - 1 + exp (-a) ≠ 0) :
    a ^ 2 / (a - 1 + exp (-a)) = a + 1 + (1 - (a + 1) * exp (-a)) / (a - 1 + exp (-a)) := by
  field_simp
  ring

end IonEnergiesAtTheCathodeOf
